import Mathlib

/-!
# A catenoid grain boundary held by grooves on both faces of a film

A grain extends through a metal film of thickness h and is surrounded by a second grain of equal volume and surface energies. Their boundary is a surface of revolution with constant free energy per unit area. Its edges sit in static circular grooves of radius R, one on each face. At rest it has zero total curvature and is a catenoid with neck radius a at mid-thickness.

In the first theorem, z is not a height but the ratio h/(2a), so that R/h = cosh z/(2z). In the second, s is the height above the neck divided by a. The function w(s) = cosh s − s sinh s appears in the derivative of R/h and serves to settle the sign of the second-order change of the boundary's area at fixed edges.
-/

open Real

namespace ACatenoidGrainBoundaryHeldBy

/-- For z = h/(2a) > 0, the ratio of groove radius to film thickness, R/h = cosh z/(2z), has the derivative −(cosh z − z sinh z)/(2z²) with respect to z. -/
theorem deriv_groove_radius_over_thickness (z : ℝ) (hz : 0 < z) :
    deriv (fun z ↦ cosh z / (2 * z)) z = (-(cosh z - z * sinh z)) / (2 * z ^ 2) := by
  have hder : HasDerivAt (fun z ↦ cosh z / (2 * z)) _ z :=
    (hasDerivAt_id' _).cosh.fun_div ((hasDerivAt_id' _).const_mul 2) (by positivity)
  rw [hder.deriv]
  ring

/-- At a scaled height s > 0 above the neck, the function w(s) = cosh s − s sinh s has the derivative −s cosh s with respect to s. -/
theorem deriv_stability_function (s : ℝ) (hs : 0 < s) :
    deriv (fun s ↦ cosh s - s * sinh s) s = (-s) * cosh s := by
  have hder : HasDerivAt (fun s ↦ cosh s - s * sinh s) _ s :=
    (hasDerivAt_id' _).cosh.fun_sub ((hasDerivAt_id' _).fun_mul (hasDerivAt_id' _).sinh)
  rw [hder.deriv]
  ring

end ACatenoidGrainBoundaryHeldBy
